import Mathlib

/-!
# Excess chemical potential of a trace ion in the HNC closure with a mean-field bath

A trace ion of valence Z > 0 sits in a 1:1 salt of total ion density ρ, treated in the hypernetted-chain closure with a mean-field bath. With contact distance a, inverse Debye length κ and Bjerrum length l_B, set X = κa, B = l_B/a and p = ZB/(1+X).

The excess chemical potential ln γ is the minimum of a functional Φ (core, entropy and electrostatic terms). At the minimum, the pair distributions are g± = exp(∓P), where P is the local total potential in units of kT/e, and the cloud's charge density is −ρ sinh P. The positive number Kc stands in for the Coulomb convolution: the cloud's potential is written −Kc sinh P, so the tracer's is P + Kc sinh P.

For small potential, ln γ ≈ X²/(3B) + L − Δ₄, with L = −Z²BX/(2(1+X)), Δ₄ = X²p⁴exp(4X)E₂(4X)/(24B) and E₂ the exponential integral.
-/

open Real

namespace ExcessChemicalPotentialOfATrace

/-- For g± = exp(∓P) with P > 0 and cloud potential −Kc sinh P, the entropy, tracer–cloud and cloud self-energy terms of the integrand of Φ, per unit ρ, add up to −(cosh P − 1) − Kc sinh²P/2. -/
theorem free_energy_integrand_at_boltzmann_distribution (Kc P : ℝ) (hKc : 0 < Kc) (hP : 0 < P) :
    (exp (-P) * (-P) - exp (-P) + 1 + exp P * P - exp P + 1) / 2 - sinh P * (P + Kc * sinh P) + Kc * (sinh P) ^ 2 / 2 = (-(cosh P - 1)) - Kc * (sinh P) ^ 2 / 2 := by
  simp only [Real.sinh_eq, Real.cosh_eq, Real.tanh_eq_sinh_div_cosh]
  field_simp
  ring

/-- The quartic term Δ₄, with exp(4X)E₂(4X) replaced by 1/(4X), divided by the magnitude of the linear term L equals p²/(48(1+X)). -/
theorem quartic_term_estimate_over_linear_term (X B Z : ℝ) (hX : 0 < X) (hB : 0 < B) (hZ : 0 < Z) :
    X ^ 2 * (Z * B / (1 + X)) ^ 4 / (24 * B) / (4 * X) / (Z ^ 2 * B * X / (2 * (1 + X))) = (Z * B / (1 + X)) ^ 2 / (48 * (1 + X)) := by
  field_simp
  ring

/-- The ratio of the coefficient Z²B/2 to 1/(3B) is 3(ZB)²/2. This is the value of X at which the limiting law −Z²BX/2 and the core term X²/(3B) have equal size. -/
theorem crossover_of_limiting_law_and_core_term (B Z : ℝ) (hB : 0 < B) (hZ : 0 < Z) :
    Z ^ 2 * B / 2 / (1 / (3 * B)) = 3 * (Z * B) ^ 2 / 2 := by
  field_simp

end ExcessChemicalPotentialOfATrace
